import Mathlib

/-!
# Wall shape under a mask edge in ion-assisted plasma etching

An organic film etches in O₂ plasma under a thin, unetched, straight-edged mask. Exposed surfaces recede along their normals at constant rate r; vertical ions add a constant rate v on the open floor. Here z is depth below the mask, and x is horizontal distance from the edge, positive under the mask. The floor uncovers depth y below the edge at time y/(r+v); from there etching spreads at rate r. At time t the wall is an arc of radius rt joined to a straight part at angle b to the vertical, which meets the floor at x=0, depth H=(r+v)t. We write sb = sin b = r/(r+v) and cb = cos b. Undercuts p1, p2, measured on the straight part at depths d1, d2, give H=(p1·d2−p2·d1)/(p1−p2).
-/

open Real

namespace WallShapeUnderAMaskEdge

/-- The time for the floor to reach depth z − x tan b, plus the time to etch from there over the distance x/cos b at rate r, equals z/(r+v) + x cos b/r. -/
theorem arrival_time_on_straight_wall (x z r v sb cb : ℝ) (hx : 0 < x) (hz : 0 < z) (hr : 0 < r) (hv : 0 < v) (hne : cb ≠ 0)
    (hne1 : r * cb ≠ 0) (esb : sb = r / (r + v)) (ecb : cb = √(1 - sb ^ 2)) :
    (z - x * sb / cb) / (r + v) + x / (r * cb) = z / (r + v) + x * cb / r := by
  subst ecb esb
  grind

/-- The identity (r + v − r sin b) tan b = r cos b holds. Multiplied by t, it says that the straight wall has undercut rt cos b at depth rt sin b, the point where it joins the arc. -/
theorem straight_wall_undercut_at_join (r v sb cb : ℝ) (hr : 0 < r) (hv : 0 < v) (hne : cb ≠ 0) (esb : sb = r / (r + v))
    (ecb : cb = √(1 - sb ^ 2)) :
    (r + v - r * sb) * sb / cb = r * cb := by
  subst ecb esb
  grind

/-- The derivative of the inferred floor depth H with respect to the measured undercut p1 is −p2(d2 − d1)/(p1 − p2)², for p1 ≠ p2. -/
theorem floor_depth_deriv_first_undercut (p1 p2 d1 d2 : ℝ) (hp1 : 0 < p1) (hp2 : 0 < p2) (hd1 : 0 < d1) (hd2 : 0 < d2)
    (hne : p1 - p2 ≠ 0) (hne1 : (p1 - p2) ^ 2 ≠ 0) :
    deriv (fun p1 ↦ (p1 * d2 - p2 * d1) / (p1 - p2)) p1 = (-p2) * (d2 - d1) / (p1 - p2) ^ 2 := by
  have hder : HasDerivAt (fun p1 ↦ (p1 * d2 - p2 * d1) / (p1 - p2)) _ p1 :=
    (((hasDerivAt_id' _).mul_const d2).sub_const (p2 * d1)).fun_div ((hasDerivAt_id' _).sub_const p2) hne
  rw [hder.deriv]
  ring

/-- The derivative of the inferred floor depth H with respect to the measured undercut p2 is p1(d2 − d1)/(p1 − p2)², for p1 ≠ p2. -/
theorem floor_depth_deriv_second_undercut (p1 p2 d1 d2 : ℝ) (hp1 : 0 < p1) (hp2 : 0 < p2) (hd1 : 0 < d1) (hd2 : 0 < d2)
    (hne : p1 - p2 ≠ 0) (hne1 : (p1 - p2) ^ 2 ≠ 0) :
    deriv (fun p2 ↦ (p1 * d2 - p2 * d1) / (p1 - p2)) p2 = p1 * (d2 - d1) / (p1 - p2) ^ 2 := by
  have hder : HasDerivAt (fun p2 ↦ (p1 * d2 - p2 * d1) / (p1 - p2)) _ p2 :=
    (((hasDerivAt_id' _).mul_const d1).const_sub (p1 * d2)).fun_div ((hasDerivAt_id' _).const_sub p1) hne
  rw [hder.deriv]
  ring

end WallShapeUnderAMaskEdge
